import Mathlib

/-!
# Residual entropy of amorphous silicon and its free energy relative to the crystal

Amorphous silicon is compared with crystalline silicon of the same composition at constant pressure. All differences are amorphous minus crystal, per mole of atoms. The amorphous network stays in one metastable state, and the crystal has no configurational entropy at 0 K. The heat-capacity difference is taken as bs times the temperature, from 0 K up to the crystallisation temperature t0.

The enthalpy difference at t0 is hs, equal to the heat released on crystallisation there. The Gibbs free energy difference is gs at temperature t and gx at temperature u. The entropy difference at 0 K, sx, is the residual entropy of the network; the first theorem writes it out as a formula in hs, gs and bs. The independent standard errors of hs, gs and bs are eh, eg and eb; temperatures are free of error.
-/

open Real

namespace ResidualEntropyOfAmorphousSiliconAnd

/-- The squared standard errors of hs, gs and bs, each multiplied by the square of the residual entropy's partial derivative with respect to that quantity, add up to (eh² + eg² + ((t0² + t²)/2)² eb²)/t². -/
theorem residual_entropy_variance (t t0 bs hs gs eh eg eb : ℝ) (ht : 0 < t) (ht0 : 0 < t0) (hbs : 0 < bs) (hhs : 0 < hs)
    (hgs : 0 < gs) (heh : 0 < eh) (heg : 0 < eg) (heb : 0 < eb) :
    (deriv (fun hs ↦ (hs - gs - bs * (t0 ^ 2 + t ^ 2) / 2) / t) hs) ^ 2 * eh ^ 2 + (deriv (fun gs ↦ (hs - gs - bs * (t0 ^ 2 + t ^ 2) / 2) / t) gs) ^ 2 * eg ^ 2 + (deriv (fun bs ↦ (hs - gs - bs * (t0 ^ 2 + t ^ 2) / 2) / t) bs) ^ 2 * eb ^ 2 = (eh ^ 2 + eg ^ 2 + ((t0 ^ 2 + t ^ 2) / 2) ^ 2 * eb ^ 2) / t ^ 2 := by
  have hder1 : HasDerivAt (fun hs ↦ (hs - gs - bs * (t0 ^ 2 + t ^ 2) / 2) / t) _ hs :=
    (((hasDerivAt_id' _).sub_const gs).sub_const (bs * (t0 ^ 2 + t ^ 2) / 2)).div_const t
  have hder2 : HasDerivAt (fun gs ↦ (hs - gs - bs * (t0 ^ 2 + t ^ 2) / 2) / t) _ gs :=
    (((hasDerivAt_id' _).const_sub hs).sub_const (bs * (t0 ^ 2 + t ^ 2) / 2)).div_const t
  have hder3 : HasDerivAt (fun bs ↦ (hs - gs - bs * (t0 ^ 2 + t ^ 2) / 2) / t) _ bs :=
    ((((hasDerivAt_id' _).mul_const (t0 ^ 2 + t ^ 2)).div_const 2).const_sub (hs - gs)).div_const t
  rw [hder1.deriv, hder2.deriv, hder3.deriv]
  ring

/-- When the residual entropy is inferred from the free energy difference at t, the free energy difference at u equals (1 − u/t) hs + (u/t) gs + bs (t − u)(t u − t0²)/(2t). -/
theorem free_energy_difference_from_independent_data (t t0 u bs hs gs sx gx : ℝ) (ht : 0 < t) (ht0 : 0 < t0) (hu : 0 < u) (hbs : 0 < bs)
    (hhs : 0 < hs) (hgs : 0 < gs) (esx : sx = (hs - gs - bs * (t0 ^ 2 + t ^ 2) / 2) / t)
    (egx : gx = hs - u * sx - bs * (t0 ^ 2 + u ^ 2) / 2) :
    gx = (1 - u / t) * hs + u / t * gs + bs * (t - u) * (t * u - t0 ^ 2) / (2 * t) := by
  subst egx esx
  field_simp
  ring

end ResidualEntropyOfAmorphousSiliconAnd
